import Mathlib

/-!
# Debye length and the Poisson–Boltzmann equation for two singly charged ions

Water in equilibrium with the carbon dioxide of air is modelled as an ideal dilute solution of uniform permittivity, with H⁺ and HCO₃⁻ as its only charge carriers. Each ion has the bulk number density nb and follows the Boltzmann distribution in the mean electrostatic potential ph, which is zero in the bulk. Here ee is the elementary charge, vt = k_B·T/ee is the thermal voltage at temperature T, and ep is the absolute permittivity; nb, ee, vt and ep are positive. The local charge density is rhoB = ee·nb·(exp(−ph/vt) − exp(ph/vt)). Poisson's equation equates the Laplacian of the potential with the source term −rhoB/ep. The symbol l2 is the square of the Debye length, defined by l2 = ep·vt/(2·nb·ee).
-/

open Real

namespace DebyeLengthAndThePoissonBoltzmann

/-- For the Boltzmann charge density of the two ions, the derivative of the source term −rhoB/ep with respect to the potential, taken at zero potential, equals 1/l2, the inverse square of the Debye length. -/
theorem poisson_source_slope_eq_inverse_debye_length_squared (nb ee vt ep l2 : ℝ) (hnb : 0 < nb) (hee : 0 < ee) (hvt : 0 < vt) (hep : 0 < ep)
    (el2 : l2 = ep * vt / (2 * nb * ee)) :
    deriv (fun ph ↦ (-(ee * nb * (exp ((-ph) / vt) - exp (ph / vt)))) / ep) 0 = 1 / l2 := by
  subst el2
  have hder : HasDerivAt (fun ph ↦ (-(ee * nb * (exp ((-ph) / vt) - exp (ph / vt)))) / ep) _ 0 :=
    ((((hasDerivAt_id' _).fun_neg.div_const vt).exp.fun_sub ((hasDerivAt_id' _).div_const vt).exp).const_mul (ee * nb)).fun_neg.div_const ep
  rw [hder.deriv]
  simp
  ring

/-- For the Boltzmann charge density of the two ions, the source term −rhoB/ep, multiplied by the squared Debye length and divided by the thermal voltage, equals sinh(ph/vt) at any potential ph. -/
theorem scaled_poisson_source_eq_sinh_reduced_potential (nb ee vt ep ph l2 rhoB : ℝ) (hnb : 0 < nb) (hee : 0 < ee) (hvt : 0 < vt) (hep : 0 < ep)
    (el2 : l2 = ep * vt / (2 * nb * ee))
    (erhoB : rhoB = ee * nb * (exp ((-ph) / vt) - exp (ph / vt))) :
    (-l2) * rhoB / (ep * vt) = sinh (ph / vt) := by
  subst erhoB el2
  simp only [Real.sinh_eq, Real.cosh_eq, Real.tanh_eq_sinh_div_cosh]
  field_simp
  ring

end DebyeLengthAndThePoissonBoltzmann
